import Mathlib

/-!
# Scaling of the vacancy density frozen in behind an advancing surface

A film grows under ion bombardment, its planar surface advancing at constant speed u. Ions create vacancies at total rate G per unit area, distributed exponentially in depth with mean depth d. The vacancies are dilute and independent, with constant diffusivity D. The surface absorbs them perfectly and is their only sink; there is no recombination or thermal generation.

In the steady state, the vacancy density frozen in far behind the surface is cinf = G/(u + D/d). With the Péclet number p = ud/D, the fraction of vacancies buried, u·cinf/G, is fone = p/(1 + p). The theorems take these two expressions as premises, with p, u, D, G and d positive, and compute their logarithmic slopes. The logarithmic slope of y with respect to x is (x/y)·∂y/∂x, the local power-law exponent.
-/

open Real

namespace ScalingOfTheVacancyDensityFrozen

/-- For the exponential source, the buried fraction p/(1 + p) has logarithmic slope 1/(1 + p) with respect to the Péclet number p. -/
theorem buried_fraction_log_slope (p fone : ℝ) (hp : 0 < p) (efone : fone = p / (1 + p)) :
    p * deriv (fun p ↦ p / (1 + p)) p / fone = 1 / (1 + p) := by
  subst efone
  have hder : HasDerivAt (fun p ↦ p / (1 + p)) _ p :=
    (hasDerivAt_id' _).fun_div ((hasDerivAt_id' _).const_add 1) (by positivity)
  rw [hder.deriv]
  field_simp
  ring

/-- At fixed G, u and D, the frozen-in vacancy density has logarithmic slope 1/(1 + ud/D) with respect to the mean creation depth d. -/
theorem frozen_density_log_slope_in_source_depth (u D G d cinf : ℝ) (hu : 0 < u) (hD : 0 < D) (hG : 0 < G) (hd : 0 < d)
    (ecinf : cinf = G / (u + D / d)) :
    d * deriv (fun d ↦ G / (u + D / d)) d / cinf = 1 / (1 + u * d / D) := by
  subst ecinf
  have hder : HasDerivAt (fun d ↦ G / (u + D / d)) _ d :=
    (hasDerivAt_const _ G).fun_div (((hasDerivAt_const _ D).fun_div (hasDerivAt_id' _) (by positivity)).const_add u) (by positivity)
  rw [hder.deriv]
  field_simp
  ring

/-- At fixed G, u and d, the frozen-in vacancy density has logarithmic slope −1/(1 + ud/D) with respect to the diffusivity D. -/
theorem frozen_density_log_slope_in_diffusivity (u D G d cinf : ℝ) (hu : 0 < u) (hD : 0 < D) (hG : 0 < G) (hd : 0 < d)
    (ecinf : cinf = G / (u + D / d)) :
    D * deriv (fun D ↦ G / (u + D / d)) D / cinf = (-1) / (1 + u * d / D) := by
  subst ecinf
  have hder : HasDerivAt (fun D ↦ G / (u + D / d)) _ D :=
    (hasDerivAt_const _ G).fun_div (((hasDerivAt_id' _).div_const d).const_add u) (by positivity)
  rw [hder.deriv]
  field_simp
  ring

/-- At fixed G, D and d, the frozen-in vacancy density has logarithmic slope 1/(1 + ud/D) − 1 with respect to the growth speed u. -/
theorem frozen_density_log_slope_in_growth_speed (u D G d cinf : ℝ) (hu : 0 < u) (hD : 0 < D) (hG : 0 < G) (hd : 0 < d)
    (ecinf : cinf = G / (u + D / d)) :
    u * deriv (fun u ↦ G / (u + D / d)) u / cinf = 1 / (1 + u * d / D) - 1 := by
  subst ecinf
  have hder : HasDerivAt (fun u ↦ G / (u + D / d)) _ u :=
    (hasDerivAt_const _ G).fun_div ((hasDerivAt_id' _).add_const (D / d)) (by positivity)
  rw [hder.deriv]
  field_simp
  ring

end ScalingOfTheVacancyDensityFrozen
